import Mathlib

/-!
# Detailed balance for a charged particle in a harmonic trap and a magnetic field

A particle of mass m and charge q moves in a plane, with position (r1, r2) and velocity (v1, v2), in an isotropic harmonic trap of angular frequency w and a perpendicular magnetic field B; wc = qB/m. A bath at temperature T supplies friction at rate gm and white noise. With th = k_B·T/m, the velocity diffusion coefficient is gm·th. The theorems take w, wc, gm and th positive. pB = exp(−(v1² + v2² + w²(r1² + r2²))/(2·th)) is the unnormalised Boltzmann weight.

Detailed balance requires the stationary density p to satisfy Aᵢ·p = ∂(gm·th·p)/∂vᵢ, where Aᵢ are the velocity components of the irreversible drift. Time reversal keeps positions and flips velocities. If it also reverses B, then A = (−gm·v1, −gm·v2). If B is held fixed, then A = (wc·v2 − gm·v1, −wc·v1 − gm·v2), and A/(gm·th) would have to be the velocity gradient of ln p.
-/

open Real

namespace DetailedBalanceForAChargedParticle

/-- The derivative of gm·th·pB with respect to v1 equals −gm·v1·pB. This is the v1 component of the detailed-balance condition on the irreversible drift, for the Boltzmann weight with the field reversed. -/
theorem boltzmann_weight_satisfies_v1_drift_condition_field_reversed (r1 r2 v1 v2 w gm th pB : ℝ) (hw : 0 < w) (hgm : 0 < gm) (hth : 0 < th)
    (epB : pB = exp ((-(v1 ^ 2 + v2 ^ 2 + w ^ 2 * (r1 ^ 2 + r2 ^ 2))) / (2 * th))) :
    deriv (fun v1 ↦ gm * th * exp ((-(v1 ^ 2 + v2 ^ 2 + w ^ 2 * (r1 ^ 2 + r2 ^ 2))) / (2 * th))) v1 = (-gm) * v1 * pB := by
  subst epB
  have hder : HasDerivAt (fun v1 ↦ gm * th * exp ((-(v1 ^ 2 + v2 ^ 2 + w ^ 2 * (r1 ^ 2 + r2 ^ 2))) / (2 * th))) _ v1 :=
    (((((hasDerivAt_id' _).fun_pow 2).add_const (v2 ^ 2)).add_const (w ^ 2 * (r1 ^ 2 + r2 ^ 2))).fun_neg.div_const (2 * th)).exp.const_mul (gm * th)
  rw [hder.deriv]
  field_simp
  ring

/-- With the field held fixed, the irreversible drift divided by the diffusion coefficient gm·th has curl −2·wc/(gm·th) in the velocity plane. -/
theorem curl_of_irreversible_drift_over_diffusion_field_fixed (v1 v2 wc gm th : ℝ) (hwc : 0 < wc) (hgm : 0 < gm) (hth : 0 < th) :
    deriv (fun v1 ↦ ((-wc) * v1 - gm * v2) / (gm * th)) v1 - deriv (fun v2 ↦ (wc * v2 - gm * v1) / (gm * th)) v2 = (-2) * wc / (gm * th) := by
  have hder1 : HasDerivAt (fun v1 ↦ ((-wc) * v1 - gm * v2) / (gm * th)) _ v1 :=
    (((hasDerivAt_id' _).const_mul (-wc)).sub_const (gm * v2)).div_const (gm * th)
  have hder2 : HasDerivAt (fun v2 ↦ (wc * v2 - gm * v1) / (gm * th)) _ v2 :=
    (((hasDerivAt_id' _).const_mul wc).sub_const (gm * v1)).div_const (gm * th)
  rw [hder1.deriv, hder2.deriv]
  ring

end DetailedBalanceForAChargedParticle
